import Mathlib

/-!
# Electrostatic dispersion of a unipolar aerosol

Aerosol particles of equal charge q and mechanical mobility B (drift velocity per force) drift without inertia in their mean electrostatic field, in an incompressible gas of permittivity ep (ε₀) with no other space charge. Without diffusion and collisions, the concentration along a particle path obeys dn/dt = −Kn², with K = q²B/ep. Here t is time, N the initial concentration, and n(t) = N/(1 + KNt).

In a long grounded tube of radius a, filled uniformly, r is the distance from the axis and r0 a particle's starting distance. In plug flow at speed Us, the slice at axial position z is treated as such a tube at age z/Us.

When diffusion is added, N bounds the initial concentration and nn is the local concentration compared with n(t). For collisions, dd is the particle diameter and kT the thermal energy. All variables are positive.
-/

open Real

namespace ElectrostaticDispersionOfAUnipolarAerosol

/-- The concentration n(t) = N/(1 + KNt) satisfies dn/dt = −Kn². -/
theorem concentration_solves_dispersion_equation (t K N : ℝ) (ht : 0 < t) (hK : 0 < K) (hN : 0 < N) :
    deriv (fun t ↦ N / (1 + K * N * t)) t = (-K) * (N / (1 + K * N * t)) ^ 2 := by
  have hder : HasDerivAt (fun t ↦ N / (1 + K * N * t)) _ t :=
    (hasDerivAt_const _ N).fun_div (((hasDerivAt_id' _).const_mul (K * N)).const_add 1) (by positivity)
  rw [hder.deriv]
  field_simp
  ring

/-- The volume per particle, 1/n(t) = (1 + KNt)/N, has the constant time derivative K. -/
theorem volume_per_particle_grows_at_constant_rate (t K N : ℝ) (ht : 0 < t) (hK : 0 < K) (hN : 0 < N) :
    deriv (fun t ↦ (1 + K * N * t) / N) t = K := by
  have hder : HasDerivAt (fun t ↦ (1 + K * N * t) / N) _ t :=
    (((hasDerivAt_id' _).const_mul (K * N)).const_add 1).div_const N
  rw [hder.deriv]
  field_simp

/-- The ratio of n(t) to the ceiling 1/(Kt) equals x/(1 + x), where x = KNt is the reduced time. -/
theorem ratio_of_concentration_to_ceiling (t K N : ℝ) (ht : 0 < t) (hK : 0 < K) (hN : 0 < N) :
    N / (1 + K * N * t) * K * t = K * N * t / (1 + K * N * t) := by
  ring

/-- At fixed time, the logarithmic sensitivity of the concentration to its initial value, N·∂(ln n)/∂N, equals 1/(1 + KNt). -/
theorem log_sensitivity_to_initial_concentration (t K N : ℝ) (ht : 0 < t) (hK : 0 < K) (hN : 0 < N) :
    N * deriv (fun N ↦ log (N / (1 + K * N * t))) N = 1 / (1 + K * N * t) := by
  have hder : HasDerivAt (fun N ↦ log (N / (1 + K * N * t))) _ N :=
    ((hasDerivAt_id' _).fun_div ((((hasDerivAt_id' _).const_mul K).mul_const t).const_add 1) (by positivity)).log (by positivity)
  rw [hder.deriv]
  field_simp
  ring

/-- The radial field E = qNr/(2·ep) satisfies Gauss's law in cylindrical form for the uniform concentration N: (1/r)·d(rE)/dr = qN/ep. -/
theorem radial_field_satisfies_gauss_law (N r q ep : ℝ) (hN : 0 < N) (hr : 0 < r) (hq : 0 < q) (hep : 0 < ep) :
    deriv (fun r ↦ r * q * N * r / (2 * ep)) r / r = q * N / ep := by
  have hder : HasDerivAt (fun r ↦ r * q * N * r / (2 * ep)) _ r :=
    ((((hasDerivAt_id' _).mul_const q).mul_const N).fun_mul (hasDerivAt_id' _)).div_const (2 * ep)
  rw [hder.deriv]
  field_simp
  ring

/-- The path r(t) = r0·√(1 + KNt) satisfies the drift equation in the tube, dr/dt = KNr/(2(1 + KNt)). -/
theorem radial_path_solves_drift_equation (t K N r0 : ℝ) (ht : 0 < t) (hK : 0 < K) (hN : 0 < N) (hr0 : 0 < r0) :
    deriv (fun t ↦ r0 * √(1 + K * N * t)) t = K * N * r0 * √(1 + K * N * t) / (2 * (1 + K * N * t)) := by
  have hder : HasDerivAt (fun t ↦ r0 * √(1 + K * N * t)) _ t :=
    ((((hasDerivAt_id' _).const_mul (K * N)).const_add 1).sqrt (by positivity)).const_mul r0
  rw [hder.deriv]
  grind

/-- Per unit length of tube, the rate of loss of airborne particles, −d(πa²n)/dt, equals the product of the circumference 2πa, the concentration n(t) and the drift speed at the wall, Kn(t)a/2. -/
theorem loss_from_gas_equals_flux_to_wall (t K N a : ℝ) (ht : 0 < t) (hK : 0 < K) (hN : 0 < N) (ha : 0 < a) :
    -deriv (fun t ↦ π * a ^ 2 * N / (1 + K * N * t)) t = 2 * π * a * (N / (1 + K * N * t)) * K * (N / (1 + K * N * t)) * a / 2 := by
  have hder : HasDerivAt (fun t ↦ π * a ^ 2 * N / (1 + K * N * t)) _ t :=
    (hasDerivAt_const _ (π * a ^ 2 * N)).fun_div (((hasDerivAt_id' _).const_mul (K * N)).const_add 1) (by positivity)
  rw [hder.deriv]
  field_simp
  ring

/-- The dispersion term −K·nn² minus the time derivative of the comparison function n(t) = N/(1 + KNt) factors as −K(nn + n(t))(nn − n(t)). -/
theorem comparison_source_term_factorizes (t K N nn : ℝ) (ht : 0 < t) (hK : 0 < K) (hN : 0 < N) (hnn : 0 < nn) :
    (-K) * nn ^ 2 - deriv (fun t ↦ N / (1 + K * N * t)) t = (-K) * (nn + N / (1 + K * N * t)) * (nn - N / (1 + K * N * t)) := by
  have hder : HasDerivAt (fun t ↦ N / (1 + K * N * t)) _ t :=
    (hasDerivAt_const _ N).fun_div (((hasDerivAt_id' _).const_mul (K * N)).const_add 1) (by positivity)
  rw [hder.deriv]
  field_simp
  ring

/-- With the Einstein diffusion coefficient D = kT·B and the Coulomb contact energy in units of kT, y = q²/(4π·ep·dd·kT), the product 4π·D·dd·y equals the dispersion coefficient q²B/ep. -/
theorem collision_prefactor_equals_dispersion_coefficient (q B dd kT ep : ℝ) (hq : 0 < q) (hB : 0 < B) (hdd : 0 < dd) (hkT : 0 < kT) (hep : 0 < ep) :
    4 * π * kT * B * dd * q ^ 2 / (4 * π * ep * dd * kT) = q ^ 2 * B / ep := by
  field_simp

/-- For the potential on the axis, φ = qna²/(4·ep), with n taken at age z/Us and K = q²B/ep, the ratio of axial drift speed to gas speed, −(qB/Us)·dφ/dz, equals (Kna/(2·Us))². This is the square of the ratio of the radial drift speed at the wall to the gas speed. -/
theorem relative_axial_drift_is_square_of_relative_wall_drift (N a q B ep z Us : ℝ) (hN : 0 < N) (ha : 0 < a) (hq : 0 < q) (hB : 0 < B) (hep : 0 < ep)
    (hz : 0 < z) (hUs : 0 < Us) :
    (-q) * B / Us * deriv (fun z ↦ q * (N / (1 + q ^ 2 * B * N * z / (ep * Us))) * a ^ 2 / (4 * ep)) z = (q ^ 2 * B / ep * (N / (1 + q ^ 2 * B * N * z / (ep * Us))) * a / (2 * Us)) ^ 2 := by
  have hder : HasDerivAt (fun z ↦ q * (N / (1 + q ^ 2 * B * N * z / (ep * Us))) * a ^ 2 / (4 * ep)) _ z :=
    ((((hasDerivAt_const _ N).fun_div ((((hasDerivAt_id' _).const_mul (q ^ 2 * B * N)).div_const (ep * Us)).const_add 1) (by positivity)).const_mul q).mul_const (a ^ 2)).div_const (4 * ep)
  rw [hder.deriv]
  field_simp
  ring

end ElectrostaticDispersionOfAUnipolarAerosol
